import Mathlib

/-!
# Symmetry contrast in tunnelling through a uniform barrier

Electrons of mass m and energy E tunnel between two identical ferromagnetic electrodes through a uniform barrier of potential U > E and thickness t. The in-plane wave vector is zero, and the lateral lattice is square with period L. The scaled barrier height is w = 2m(U − E)/ħ², and q = 2π/L. A Δ₁ state with a laterally constant component decays in the barrier with the constant κ₁ = √w. The slowest component of a Δ₅ state, sin(qx) or sin(qy), decays with κ₅ = √(w + q²). Δ₁ is assumed to be present in the majority spin alone and Δ₅ in both spins. For thick barriers, the ratio of the Δ₁ conductance in the parallel state to the conductance in the antiparallel state then contains the factor exp(Λ), with the contrast exponent Λ = 2t(κ₅ − κ₁).
-/

open Real

namespace SymmetryContrastInTunnellingThroughA

/-- The derivative of the contrast exponent Λ with respect to the scaled barrier height w, at fixed q and t, is t(1/κ₅ − 1/κ₁). -/
theorem deriv_contrast_exponent_wrt_scaled_barrier_height (w q t : ℝ) (hw : 0 < w) (hq : 0 < q) (ht : 0 < t) :
    deriv (fun w ↦ 2 * t * (√(w + q ^ 2) - √w)) w = t * (1 / √(w + q ^ 2) - 1 / √w) := by
  have hder : HasDerivAt (fun w ↦ 2 * t * (√(w + q ^ 2) - √w)) _ w :=
    ((((hasDerivAt_id' _).add_const (q ^ 2)).sqrt (by positivity)).fun_sub ((hasDerivAt_id' _).sqrt (by positivity))).const_mul (2 * t)
  rw [hder.deriv]
  ring

/-- The derivative of the contrast exponent Λ with respect to the lateral period L, at fixed w and t, is −2tq²/(Lκ₅), where q = 2π/L. -/
theorem deriv_contrast_exponent_wrt_lateral_period (L w t : ℝ) (hL : 0 < L) (hw : 0 < w) (ht : 0 < t) :
    deriv (fun L ↦ 2 * t * (√(w + (2 * π / L) ^ 2) - √w)) L = (-2) * t * (2 * π / L) ^ 2 / (L * √(w + (2 * π / L) ^ 2)) := by
  have hder : HasDerivAt (fun L ↦ 2 * t * (√(w + (2 * π / L) ^ 2) - √w)) _ L :=
    ((((((hasDerivAt_const _ (2 * π)).fun_div (hasDerivAt_id' _) (by positivity)).fun_pow 2).const_add w).sqrt (by positivity)).sub_const (√w)).const_mul (2 * t)
  rw [hder.deriv]
  ring

end SymmetryContrastInTunnellingThroughA
